import Mathlib

/-!
# Initial discharge current of a stack of velocity-saturated transistors

A series stack of n identical n-channel transistors starts discharging a capacitor, with all gates at the supply voltage. The threshold is constant, one current I passes through every device, and the top device is velocity-saturated. uu is the overdrive (supply minus threshold), kk the top device's transconductance, gg each lower device's conductance, and r = kk/gg. In the first theorem alone, n counts only the lower devices.

The lumped model assumes I = kk·(uu−Vx), where Vx, the top device's source potential, is the sum of the lower devices' voltage drops I/gg. Its normalized current I/(kk·uu) is 1/(1+(n−1)r). The channel model, with constant mobility up to a speed ceiling, has normalized current √(1+n²r²)−nr, taken as given here. The degradation factor, single-device current divided by stack current, is 1+(n−1)r in the lumped model and (√(1+n²r²)+nr)/(√(1+r²)+r) in the channel model.
-/

open Real

namespace InitialDischargeCurrentOfAStack

/-- With n devices beneath the top one, the current I = kk·uu/(1 + n·kk/gg) satisfies the lumped circuit equation I = kk·(uu − n·I/gg). -/
theorem lumped_current_satisfies_circuit_equation (kk gg uu n : ℝ) (hkk : 0 < kk) (hgg : 0 < gg) (huu : 0 < uu) (hn : 0 < n) :
    kk * (uu - n * (kk * uu / (1 + n * kk / gg)) / gg) = kk * uu / (1 + n * kk / gg) := by
  field_simp
  ring

/-- The number of devices n minus the lumped degradation factor 1 + (n − 1)r equals (n − 1)(1 − r). -/
theorem stack_height_minus_lumped_degradation (n r : ℝ) (hn : 0 < n) (hr : 0 < r) :
    n - (1 + (n - 1) * r) = (n - 1) * (1 - r) := by
  ring

/-- The normalized current of the channel model, √(1 + n²r²) − nr, has derivative −n with respect to r at r = 0. -/
theorem channel_current_slope_at_zero_ratio (n : ℝ) (hn : 0 < n) :
    deriv (fun r ↦ √(1 + n ^ 2 * r ^ 2) - n * r) 0 = -n := by
  have hder : HasDerivAt (fun r ↦ √(1 + n ^ 2 * r ^ 2) - n * r) _ 0 :=
    (((((hasDerivAt_id' _).fun_pow 2).const_mul (n ^ 2)).const_add 1).sqrt (by positivity)).fun_sub ((hasDerivAt_id' _).const_mul n)
  rw [hder.deriv]
  ring

/-- The normalized current of the lumped model, 1/(1 + (n − 1)r), has derivative −(n − 1) with respect to r at r = 0. -/
theorem lumped_current_slope_at_zero_ratio (n : ℝ) (hn : 0 < n) (hne : 1 + (n - 1) * 0 ≠ 0) :
    deriv (fun r ↦ 1 / (1 + (n - 1) * r)) 0 = -(n - 1) := by
  have hder : HasDerivAt (fun r ↦ 1 / (1 + (n - 1) * r)) _ 0 :=
    (hasDerivAt_const _ 1).fun_div (((hasDerivAt_id' _).const_mul (n - 1)).const_add 1) (by positivity)
  rw [hder.deriv]
  ring

/-- In the channel degradation factor, n² times the denominator's radicand 1 + r², minus the numerator's radicand 1 + n²r², equals n² − 1. -/
theorem channel_degradation_radicand_difference (n r : ℝ) (hn : 0 < n) (hr : 0 < r) :
    n ^ 2 * (1 + r ^ 2) - (1 + n ^ 2 * r ^ 2) = n ^ 2 - 1 := by
  ring

/-- The degradation factor of the channel model equals 1 at r = 0. -/
theorem channel_degradation_eq_one_at_zero_ratio (n : ℝ) (hn : 0 < n) (hne : √(1 + 0 ^ 2) + 0 ≠ 0) :
    (√(1 + n ^ 2 * 0 ^ 2) + n * 0) / (√(1 + 0 ^ 2) + 0) = 1 := by
  norm_num

end InitialDischargeCurrentOfAStack
